import Mathlib

/-!
# Dry oxidation of silicon: time saved by fast initial growth and the fitted initial oxide

An oxide of thickness x grows on silicon in dry O₂. The assumed growth rate is v = v₀ + g, with the linear-parabolic rate v₀ = Bs/(2x + As) and the excess rate g = Cs·exp(−x/Ls). Here Bs is the parabolic rate constant, As is a length (Bs/As is the linear rate constant), Cs is the excess rate at zero thickness, and Ls is its decay length. All four are positive.

At large thickness, growth approaches the asymptote x² + As·x = Bs·(t + τ), where t is time and τ a fitted time shift. The symbol y is the true oxide thickness at t = 0. The symbol z is the fitted initial thickness, the intercept of the asymptote at t = 0, defined by z² + As·z = Bs·τ. Both theorems are algebraic steps in comparing z with y.
-/

open Real

namespace DryOxidationOfSiliconTimeSaved

/-- At any positive thickness x, the time that the excess rate saves per unit thickness, 1/v₀ − 1/(v₀ + g), equals g/(v₀·(v₀ + g)). -/
theorem time_saved_per_unit_thickness_eq (x As Bs Cs Ls : ℝ) (hx : 0 < x) (hAs : 0 < As) (hBs : 0 < Bs) (hCs : 0 < Cs)
    (hLs : 0 < Ls) :
    (2 * x + As) / Bs - 1 / (Bs / (2 * x + As) + Cs * exp ((-x) / Ls)) = Cs * exp ((-x) / Ls) / (Bs / (2 * x + As) * (Bs / (2 * x + As) + Cs * exp ((-x) / Ls))) := by
  field_simp
  ring

/-- The difference between the values of x² + As·x at the fitted initial thickness z and at the true initial thickness y factors as (z − y)·(z + y + As). -/
theorem linear_parabolic_difference_factors (y z As : ℝ) (hy : 0 < y) (hz : 0 < z) (hAs : 0 < As) :
    (z - y) * (z + y + As) = z ^ 2 + As * z - y ^ 2 - As * y := by
  ring

end DryOxidationOfSiliconTimeSaved
